import Mathlib

/-!
# Current and swing of a transistor with a graphene source

A graphene source injects electrons ballistically over a barrier into a nanotube channel. Transmission is proportional to the distance in energy from the Dirac energy (mid-gap if there is a gap) and zero inside the gap. The current is taken in Boltzmann form, with temperature, Dirac energy and drain voltage fixed.

In the graphene bands, k is the wavevector, a is ħ times the band velocity and m is half the gap. In units of the thermal energy, y is the electron energy above the source Fermi level, v the elementary charge times the drain voltage, x the Dirac energy minus the barrier top, and d half the gap. Without a gap, the current is proportional to exp(x)·G. With a gap and x > d, G is replaced by x − 1 + Cd·exp(−x). Swing is gate voltage per decade of current, here relative to constant transmission.
-/

open Real

namespace CurrentAndSwingOfATransistor

/-- The density of states per area in a gapped graphene band, counting two spins and two valleys, is 2/(π·a²) times the distance in energy from mid-gap. -/
theorem density_of_states_of_gapped_graphene (k a m : ℝ) (hk : 0 < k) (ha : 0 < a) (hm : 0 < m)
    (hne : deriv (fun k ↦ √((a * k) ^ 2 + m ^ 2)) k ≠ 0) :
    2 * k / π / deriv (fun k ↦ √((a * k) ^ 2 + m ^ 2)) k = 2 * √((a * k) ^ 2 + m ^ 2) / (π * a ^ 2) := by
  have hder : HasDerivAt (fun k ↦ √((a * k) ^ 2 + m ^ 2)) _ k :=
    ((((hasDerivAt_id' _).const_mul a).fun_pow 2).add_const (m ^ 2)).sqrt (by positivity)
  rw [hder.deriv]
  field_simp
  ring

/-- The difference between the source and drain Fermi functions equals exp(−y)·(1 − exp(−v)) divided by (1 + exp(−y))·(1 + exp(−y − v)). -/
theorem source_drain_fermi_difference_factored (y v : ℝ) (hy : 0 < y) (hv : 0 < v) :
    1 / (exp y + 1) - 1 / (exp (y + v) + 1) = exp (-y) * (1 - exp (-v)) / ((1 + exp (-y)) * (1 + exp ((-y) - v))) := by
  simp only [Real.exp_add, Real.exp_sub, Real.exp_neg]
  field_simp
  ring

/-- For a gapless source, the derivative of the logarithm of the current with respect to x is x/G. -/
theorem log_current_slope_gapless_source (x G : ℝ) (hx : 0 < x) (hne : G ≠ 0) (eG : G = x - 1 + 2 * exp (-x)) :
    deriv (fun x ↦ log (exp x * (x - 1 + 2 * exp (-x)))) x = x / G := by
  subst eG
  have hder : HasDerivAt (fun x ↦ log (exp x * (x - 1 + 2 * exp (-x)))) _ x :=
    ((hasDerivAt_id' _).exp.fun_mul (((hasDerivAt_id' _).sub_const 1).fun_add ((hasDerivAt_id' _).fun_neg.exp.const_mul 2))).log (by positivity)
  rw [hder.deriv]
  field_simp
  ring

/-- For a gapless source, the relative swing G/x has the derivative (1 − 2·(1 + x)·exp(−x))/x² with respect to x. -/
theorem relative_swing_derivative_gapless_source (x : ℝ) (hx : 0 < x) :
    deriv (fun x ↦ (x - 1 + 2 * exp (-x)) / x) x = (1 - 2 * (1 + x) * exp (-x)) / x ^ 2 := by
  have hder : HasDerivAt (fun x ↦ (x - 1 + 2 * exp (-x)) / x) _ x :=
    (((hasDerivAt_id' _).sub_const 1).fun_add ((hasDerivAt_id' _).fun_neg.exp.const_mul 2)).fun_div (hasDerivAt_id' _) (by positivity)
  rw [hder.deriv]
  ring

/-- The lower-band coefficient (1 − d)·exp(d) and the upper-band coefficient (1 + d)·exp(−d) add up to Cd = 2·(cosh d − d·sinh d). -/
theorem band_coefficients_sum_gapped_source (d Cd : ℝ) (hd : 0 < d) (eCd : Cd = 2 * (cosh d - d * sinh d)) :
    (1 - d) * exp d + (1 + d) * exp (-d) = Cd := by
  subst eCd
  simp only [Real.sinh_eq, Real.cosh_eq, Real.tanh_eq_sinh_div_cosh]
  field_simp
  ring

/-- For a gapped source, the derivative of the scaled current exp(x)·(x − 1 + Cd·exp(−x)) with respect to x, divided by exp(x), is x, whatever the size of the gap. -/
theorem scaled_current_slope_gapped_source (x d : ℝ) (hx : 0 < x) (hd : 0 < d) :
    deriv (fun x ↦ exp x * (x - 1 + 2 * (cosh d - d * sinh d) * exp (-x))) x / exp x = x := by
  have hder : HasDerivAt (fun x ↦ exp x * (x - 1 + 2 * (cosh d - d * sinh d) * exp (-x))) _ x :=
    (hasDerivAt_id' _).exp.fun_mul (((hasDerivAt_id' _).sub_const 1).fun_add ((hasDerivAt_id' _).fun_neg.exp.const_mul (2 * (cosh d - d * sinh d))))
  rw [hder.deriv]
  field_simp
  ring

/-- For a gapped source, the relative swing (x − 1 + Cd·exp(−x))/x has the derivative (1 − Cd·(1 + x)·exp(−x))/x² with respect to x. -/
theorem relative_swing_derivative_gapped_source (x d Cd : ℝ) (hx : 0 < x) (hd : 0 < d) (eCd : Cd = 2 * (cosh d - d * sinh d)) :
    deriv (fun x ↦ (x - 1 + 2 * (cosh d - d * sinh d) * exp (-x)) / x) x = (1 - Cd * (1 + x) * exp (-x)) / x ^ 2 := by
  subst eCd
  have hder : HasDerivAt (fun x ↦ (x - 1 + 2 * (cosh d - d * sinh d) * exp (-x)) / x) _ x :=
    (((hasDerivAt_id' _).sub_const 1).fun_add ((hasDerivAt_id' _).fun_neg.exp.const_mul (2 * (cosh d - d * sinh d)))).fun_div (hasDerivAt_id' _) (by positivity)
  rw [hder.deriv]
  ring

end CurrentAndSwingOfATransistor
